import Mathlib

/-!
# Response of the Keating shear constant to c₁₁ and c₁₂

A crystal with the diamond structure, such as silicon, is described by the Keating model, in which bonds resist stretching and bond angles resist bending. The elastic constants c₁₁ and c₁₂ are written x and y, and both are positive. With the two sublattices free to shift against each other during shear, the model gives the shear constant c₄₄ = (x − y)(x + 3y) / (2(x + y)), which is taken here as a premise. P = (x + 3y)/4 is the bond-stretching constant α divided by the cubic lattice parameter a, and Q = (x − y)/4 is the bond-bending constant β divided by a.
-/

open Real

namespace ResponseOfTheKeatingShearConstant

/-- When c₁₁ is held fixed, the derivative of the shear constant c₄₄ with respect to c₁₂ is (3Q² − P²)/(P + Q)². -/
theorem deriv_c44_wrt_c12_at_fixed_c11 (x y P Q : ℝ) (hx : 0 < x) (hy : 0 < y) (hne : (P + Q) ^ 2 ≠ 0)
    (eP : P = (x + 3 * y) / 4) (eQ : Q = (x - y) / 4) :
    deriv (fun y ↦ (x - y) * (x + 3 * y) / (2 * (x + y))) y = (3 * Q ^ 2 - P ^ 2) / (P + Q) ^ 2 := by
  subst eQ eP
  have hder : HasDerivAt (fun y ↦ (x - y) * (x + 3 * y) / (2 * (x + y))) _ y :=
    (((hasDerivAt_id' _).const_sub x).fun_mul (((hasDerivAt_id' _).const_mul 3).const_add x)).fun_div (((hasDerivAt_id' _).const_add x).const_mul 2) (by positivity)
  rw [hder.deriv]
  grind

/-- When c₁₂ is held fixed, the derivative of the shear constant c₄₄ with respect to c₁₁ is (P² + Q²)/(P + Q)². -/
theorem deriv_c44_wrt_c11_at_fixed_c12 (x y P Q : ℝ) (hx : 0 < x) (hy : 0 < y) (hne : (P + Q) ^ 2 ≠ 0)
    (eP : P = (x + 3 * y) / 4) (eQ : Q = (x - y) / 4) :
    deriv (fun x ↦ (x - y) * (x + 3 * y) / (2 * (x + y))) x = (P ^ 2 + Q ^ 2) / (P + Q) ^ 2 := by
  subst eQ eP
  have hder : HasDerivAt (fun x ↦ (x - y) * (x + 3 * y) / (2 * (x + y))) _ x :=
    (((hasDerivAt_id' _).sub_const y).fun_mul ((hasDerivAt_id' _).add_const (3 * y))).fun_div (((hasDerivAt_id' _).add_const y).const_mul 2) (by positivity)
  rw [hder.deriv]
  grind

end ResponseOfTheKeatingShearConstant
